import Mathlib

/-!
# Energy released when a basal dislocation converts to a threading edge dislocation

A straight basal dislocation runs down the off-cut direction of an epilayer tilted by the angle t (radians) from the basal plane; it can convert to a threading edge dislocation along the c axis. Line energies are independent of depth; bend and surface energies and external stresses are neglected. The energies per unit layer thickness are W_B = E_B/sin t (basal) and W_T = E_T/cos t (threading), with line energies E_B and E_T. Conversion releases ΔW = W_B − W_T. In an isotropic elastic crystal with Poisson ratio v and common cut-off radii, line energy is proportional to 1 + (v/(1 − v))·sin²β, with β the angle between Burgers vector and line.

In the response theorem, eB and eT are W_B and W_T, which a change multiplies by fB and fT. In the derivative theorem, eB and eT are instead the line energies E_B and E_T.
-/

open Real

namespace EnergyReleasedWhenABasalDislocation

/-- The factor 1 + v/(1 − v), the ratio of edge to screw line energy, equals 1/(1 − v) for a positive Poisson ratio v ≠ 1. -/
theorem edge_to_screw_line_energy_factor (v : ℝ) (hv : 0 < v) (hne : 1 - v ≠ 0) :
    1 + v / (1 - v) = 1 / (1 - v) := by
  field_simp
  ring

/-- If the basal and threading energies per unit thickness, eB and eT, are multiplied by fB and fT, a nonzero release eB − eT changes by the fraction ((fB − 1) − q(fT − 1))/(1 − q), where q = eT/eB. -/
theorem fractional_response_of_energy_release (eB eT fB fT : ℝ) (heB : 0 < eB) (heT : 0 < eT) (hfB : 0 < fB) (hfT : 0 < fT)
    (hne : eB - eT ≠ 0) (hne1 : 1 - eT / eB ≠ 0) :
    (fB * eB - fT * eT) / (eB - eT) - 1 = (fB - 1 - eT / eB * (fT - 1)) / (1 - eT / eB) := by
  field_simp
  ring

/-- At fixed line energies eB and eT, the derivative of the release eB/sin t − eT/cos t with respect to the off-cut angle t is −eB·cos t/sin²t − eT·sin t/cos²t, where sin t and cos t are nonzero. -/
theorem derivative_of_energy_release_in_offcut_angle (t eB eT : ℝ) (ht : 0 < t) (heB : 0 < eB) (heT : 0 < eT) (hne : sin t ≠ 0)
    (hne1 : cos t ≠ 0) (hne2 : (sin t) ^ 2 ≠ 0) (hne3 : (cos t) ^ 2 ≠ 0) :
    deriv (fun t ↦ eB / sin t - eT / cos t) t = (-eB) * cos t / (sin t) ^ 2 - eT * sin t / (cos t) ^ 2 := by
  have hder : HasDerivAt (fun t ↦ eB / sin t - eT / cos t) _ t :=
    ((hasDerivAt_const _ eB).fun_div (hasDerivAt_id' _).sin hne).fun_sub ((hasDerivAt_const _ eT).fun_div (hasDerivAt_id' _).cos hne1)
  rw [hder.deriv]
  ring

end EnergyReleasedWhenABasalDislocation
